import Mathlib

/-!
# Relaxation oscillator with a threshold switch

A constant source of voltage s feeds a node through a load resistance p. Between the node and ground lie a capacitor and, in parallel, a threshold switch. The switch carries no current when off and acts as a resistance q when on. It turns on when the node voltage rises to the threshold voltage w and off when it falls to the lower holding voltage u.

Within one phase, y is the time since its start, tau the time constant, a the initial node voltage and b the voltage approached in the long run. The node voltage at a given moment in the on state is x. The ratio r stands for q/(p + q). When the circuit oscillates, r²(s − u)(s − w) − (w − r·s)(u − r·s) has the sign of the derivative of the period with respect to s, all other parameters being fixed.
-/

open Real

namespace RelaxationOscillatorWithAThresholdSwitch

/-- The node voltage b + (a − b)·exp(−y/tau) satisfies the relaxation equation: tau times its time derivative equals b minus the voltage itself. -/
theorem exponential_voltage_satisfies_relaxation_equation (y tau a b : ℝ) (hy : 0 < y) (htau : 0 < tau) (ha : 0 < a) (hb : 0 < b) :
    tau * deriv (fun y ↦ b + (a - b) * exp ((-y) / tau)) y = b - (b + (a - b) * exp ((-y) / tau)) := by
  have hder : HasDerivAt (fun y ↦ b + (a - b) * exp ((-y) / tau)) _ y :=
    (((hasDerivAt_id' _).fun_neg.div_const tau).exp.const_mul (a - b)).const_add b
  rw [hder.deriv]
  field_simp
  ring

/-- In the on state, the load current minus the switch current equals (V − x)/R. Here V = s·q/(p + q) is the voltage-divider value and R = p·q/(p + q) is the parallel resistance of load and switch. -/
theorem on_state_capacitor_current_eq_relaxation_form (x s p q : ℝ) (hx : 0 < x) (hs : 0 < s) (hp : 0 < p) (hq : 0 < q) :
    (s - x) / p - x / q = (s * q / (p + q) - x) / (p * q / (p + q)) := by
  field_simp
  ring

/-- The expression that gives the sign of the period's derivative with respect to the source voltage s equals 1 − r times an expression linear in s. -/
theorem period_slope_sign_expression_factorization (s u w r : ℝ) (hs : 0 < s) (hu : 0 < u) (hw : 0 < w) (hr : 0 < r) :
    r ^ 2 * (s - u) * (s - w) - (w - r * s) * (u - r * s) = (1 - r) * (r * s * (w + u) - (1 + r) * w * u) := by
  ring

end RelaxationOscillatorWithAThresholdSwitch
